import Mathlib

/-!
# Steady-state capture of silicon self-interstitials by a carbon atom

An immobile substitutional carbon atom in silicon is modelled as an isolated sphere of capture radius Rs. Self-interstitials diffuse around it with diffusivity Ds, feel no force outside the sphere, and have concentration c₀ far away. At contact they react irreversibly with intrinsic rate constant ka (volume per time), so the inward diffusive flow through the sphere must equal ka times the contact concentration. Rs, Ds and ka are positive.

The concentration c is assumed stationary. Its profile is taken as c/c₀ = 1 − Re/r, where r is the distance from the centre of the sphere. Here kD = 4π·Rs·Ds is the diffusion-limited rate constant and Re = Rs·ka/(kD + ka) is the effective capture radius. In the derivative with respect to r, the profile c/c₀ appears with Re and kD written out. The steady-state capture rate constant is 4π·Ds·Re.
-/

open Real

namespace SteadyStateCaptureOfSiliconSelf

/-- For the steady profile c/c₀ = 1 − Re/r, the inward diffusive flow per unit c₀, 4π·Rs²·Ds·d(c/c₀)/dr at r = Rs, equals the contact reaction rate per unit c₀, ka·(1 − Re/Rs). -/
theorem steady_profile_satisfies_contact_condition (Rs Ds ka kD Re : ℝ) (hRs : 0 < Rs) (hDs : 0 < Ds) (hka : 0 < ka)
    (ekD : kD = 4 * π * Rs * Ds) (eRe : Re = Rs * ka / (kD + ka)) :
    4 * π * Rs ^ 2 * Ds * deriv (fun r ↦ 1 - Rs * ka / (4 * π * Rs * Ds + ka) / r) Rs = ka * (1 - Re / Rs) := by
  subst eRe ekD
  have hder : HasDerivAt (fun r ↦ 1 - Rs * ka / (4 * π * Rs * Ds + ka) / r) _ Rs :=
    ((hasDerivAt_const _ (Rs * ka / (4 * π * Rs * Ds + ka))).fun_div (hasDerivAt_id' _) (by positivity)).const_sub 1
  rw [hder.deriv]
  field_simp
  ring

/-- The steady-state capture rate constant 4π·Ds·Re equals the reciprocal of the sum of the diffusion resistance 1/kD and the reaction resistance 1/ka. -/
theorem diffusion_and_reaction_resistances_add_in_series (Rs Ds ka kD Re : ℝ) (hRs : 0 < Rs) (hDs : 0 < Ds) (hka : 0 < ka)
    (ekD : kD = 4 * π * Rs * Ds) (eRe : Re = Rs * ka / (kD + ka)) :
    4 * π * Ds * Re = 1 / (1 / kD + 1 / ka) := by
  subst eRe ekD
  field_simp
  ring

end SteadyStateCaptureOfSiliconSelf
